import Mathlib

/-!
# Charge balance in an iron-doped semi-insulating semiconductor

A homogeneous, charge-neutral semiconductor in thermal equilibrium has non-degenerate bands, fully ionised shallow dopants and iron centres that are either neutral or singly negative.

D is the active iron density, s the shallow donor minus shallow acceptor density, n the electron density and w the squared intrinsic density. The hole density is w/n, and d is the electron minus hole density. Neutrality requires the negative iron density to equal s − d.

The symbols x, t and cb are the Fermi level, iron acceptor level and conduction band edge, each divided by the thermal energy kT. The degeneracies of neutral and negative iron are g0 and gm, and Nb is the conduction band's effective density of states. Thus n = Nb·exp(x − cb), and a = (g0/gm)·Nb·exp(t − cb) is the electron density at which half the iron is negative.
-/

open Real

namespace ChargeBalanceInAnIronDoped

/-- The derivative with respect to x of log(g0 + gm·exp(x − t)), the logarithm of an iron centre's summed statistical weights, equals the negative fraction n/(n + a). Here n = Nb·exp(x − cb) and a = (g0/gm)·Nb·exp(t − cb). -/
theorem iron_occupancy_in_terms_of_electron_density (x t cb g0 gm Nb : ℝ) (hg0 : 0 < g0) (hgm : 0 < gm) (hNb : 0 < Nb) :
    deriv (fun x ↦ log (g0 + gm * exp (x - t))) x = Nb * exp (x - cb) / (Nb * exp (x - cb) + g0 / gm * Nb * exp (t - cb)) := by
  have hder : HasDerivAt (fun x ↦ log (g0 + gm * exp (x - t))) _ x :=
    ((((hasDerivAt_id' _).sub_const t).exp.const_mul gm).const_add g0).log (by positivity)
  rw [hder.deriv]
  simp only [Real.exp_add, Real.exp_sub, Real.exp_neg]
  field_simp
  ring

/-- The net donor density required by neutrality, D·n/(n + a) + n − w/n, has the derivative D·a/(n + a)² + 1 + w/n² with respect to the electron density n. -/
theorem deriv_net_donor_density_wrt_electron_density (n a w D : ℝ) (hn : 0 < n) (ha : 0 < a) (hw : 0 < w) (hD : 0 < D) :
    deriv (fun n ↦ D * n / (n + a) + n - w / n) n = D * a / (n + a) ^ 2 + 1 + w / n ^ 2 := by
  have hder : HasDerivAt (fun n ↦ D * n / (n + a) + n - w / n) _ n :=
    ((((hasDerivAt_id' _).const_mul D).fun_div ((hasDerivAt_id' _).add_const a) (by positivity)).fun_add (hasDerivAt_id' _)).fun_sub ((hasDerivAt_const _ w).fun_div (hasDerivAt_id' _) (by positivity))
  rw [hder.deriv]
  ring

/-- For positive a, D, s and d and nonzero denominators, inserting the electron density n = a·(s − d)/(D − s + d) into the negative iron density D·n/(n + a) gives s − d, as neutrality requires. -/
theorem compensation_formula_satisfies_charge_balance (a D s d : ℝ) (ha : 0 < a) (hD : 0 < D) (hs : 0 < s) (hd : 0 < d)
    (hne : a * (s - d) / (D - s + d) + a ≠ 0) (hne1 : D - s + d ≠ 0) :
    D * (a * (s - d) / (D - s + d)) / (a * (s - d) / (D - s + d) + a) = s - d := by
  grind

end ChargeBalanceInAnIronDoped
